import Mathlib

/-!
# Shell counts of the diamond, body-centred cubic and hexagonal close-packed nets, and the diamond polytope volume

In a crystal net, shell n comprises the Sₙ sites whose shortest path from an origin site has n nearest-neighbour bonds; n is 2m or 2m+1. Put u=⌈n/2⌉ and v=⌊n/2⌋. The following counts and geometry are premises.

Diamond has Sₙ = 2(v+1)(v+2) + 6(u−1)(v+1) + 2(u−1)(u−2). Its cubic cell edge is a. Its cycle vectors (lattice translation per bond along cycles of the net taken modulo translations) span a cuboctahedron: a cube of edge a/2 minus eight corner tetrahedra.

The body-centred cubic net has Sₙ = (n+1)³−(n−1)³.

In hexagonal close packing (hcp), layer j, counted from the origin's layer, has Hpq = H(p,q) = (p+2q+2)(p+2q+1)/2 − 3(q+1)q/2 sites within n≥|j| bonds, where p=n−⌊|j|/2⌋ and q=n−⌈|j|/2⌉. Summing over layers gives Sₙ = 9n²−3n+2H(u,v).

The theorems are algebraic identities, with m, n, p, q and a taken as positive reals.
-/

open Real

namespace ShellCountsOfTheDiamondBody

/-- For an even shell n = 2m, where u = v = m, the diamond shell expression equals 10m² + 2. -/
theorem diamond_even_shell_count (m : ℝ) (hm : 0 < m) :
    2 * (m + 1) * (m + 2) + 6 * (m - 1) * (m + 1) + 2 * (m - 1) * (m - 2) = 10 * m ^ 2 + 2 := by
  ring

/-- For an odd shell n = 2m + 1, where u = m + 1 and v = m, the diamond shell expression equals 10m² + 10m + 4. -/
theorem diamond_odd_shell_count (m : ℝ) (hm : 0 < m) :
    2 * (m + 1) * (m + 2) + 6 * (m + 1 - 1) * (m + 1) + 2 * (m + 1 - 1) * (m + 1 - 2) = 10 * m ^ 2 + 10 * m + 4 := by
  ring

/-- The cube volume 8(a/4)³ minus eight corner tetrahedra of volume (a/4)³/6 each, which is the volume of diamond's cuboctahedron, equals 5a³/48. -/
theorem diamond_cuboctahedron_volume (a : ℝ) (ha : 0 < a) :
    (8 - 8 / 6) * (a / 4) ^ 3 = 5 * a ^ 3 / 48 := by
  ring

/-- The body-centred cubic shell expression (n + 1)³ − (n − 1)³ equals 6n² + 2. -/
theorem bcc_shell_count (n : ℝ) (hn : 0 < n) :
    (n + 1) ^ 3 - (n - 1) ^ 3 = 6 * n ^ 2 + 2 := by
  ring

/-- The difference H(p,q) − H(p−1,q−1), which is the contribution of an hcp layer with |j| < n to shell n, equals 3(p + q). -/
theorem hcp_layer_contribution_to_shell (p q Hpq : ℝ) (hp : 0 < p) (hq : 0 < q)
    (eHpq : Hpq = (p + 2 * q + 2) * (p + 2 * q + 1) / 2 - 3 * (q + 1) * q / 2) :
    Hpq - ((p - 1 + 2 * (q - 1) + 2) * (p - 1 + 2 * (q - 1) + 1) / 2 - 3 * (q - 1 + 1) * (q - 1) / 2) = 3 * (p + q) := by
  subst eHpq
  ring

/-- For an even shell n = 2m, the hcp shell expression 9n² − 3n + 2H(m,m) equals 21n²/2 + 2. -/
theorem hcp_even_shell_count (m : ℝ) (hm : 0 < m) :
    9 * (2 * m) ^ 2 - 3 * (2 * m) + 2 * ((m + 2 * m + 2) * (m + 2 * m + 1) / 2 - 3 * (m + 1) * m / 2) = 21 * (2 * m) ^ 2 / 2 + 2 := by
  ring

/-- For an odd shell n = 2m + 1, the hcp shell expression 9n² − 3n + 2H(m+1,m) equals 21n²/2 + 3/2. -/
theorem hcp_odd_shell_count (m : ℝ) (hm : 0 < m) :
    9 * (2 * m + 1) ^ 2 - 3 * (2 * m + 1) + 2 * ((m + 1 + 2 * m + 2) * (m + 1 + 2 * m + 1) / 2 - 3 * (m + 1) * m / 2) = 21 * (2 * m + 1) ^ 2 / 2 + 3 / 2 := by
  ring

end ShellCountsOfTheDiamondBody
